import Mathlib

/-!
# Maximum bifluoride concentration in a fluoride solution acidified with HCl

A fluoride salt solution is acidified with HCl. All fluoride is present as HF, F⁻ or HF₂⁻, and K = [HF₂⁻]/([HF][F⁻]) is constant. At fixed total fluoride concentration C, [HF₂⁻] has the maximum K·xs², where xs = (ss − 1)/(2K) is the common value of [HF] and [F⁻] there and ss = √(1 + 2KC).

If the acid also dilutes the solution, C denotes the starting fluoride concentration and ε is C divided by the HCl stock concentration. With additive volumes, fully dissociated salt and HCl, and free H⁺ and OH⁻ neglected in the charge balance, the maximum is Ky²/(1 + ε), where y = (√(1 + AC) − 1)/A and A = (2 + ε)K/(1 + ε). The theorems take both expressions for the maximum as given. In "2 + 0" and "1 + 0", the 0 is the value of ε.
-/

open Real

namespace MaximumBifluorideConcentrationInAFluoride

/-- For positive K and C, the expression Ky²/(1 + ε) for the maximum bifluoride concentration with dilution, evaluated at ε = 0, equals the expression K·xs² for fixed total fluoride. -/
theorem diluted_maximum_formula_reduces_to_fixed_total_formula (K C ss xs : ℝ) (hK : 0 < K) (hC : 0 < C) (hne : (2 + 0) * K / (1 + 0) ≠ 0)
    (ess : ss = √(1 + 2 * K * C)) (exs : xs = (ss - 1) / (2 * K)) :
    K * ((√(1 + (2 + 0) * K / (1 + 0) * C) - 1) / ((2 + 0) * K / (1 + 0))) ^ 2 / (1 + 0) = K * xs ^ 2 := by
  subst exs ess
  ring

/-- For positive K and C, the expression K·((√(1 + 2KC) − 1)/(2K))² for the maximum bifluoride concentration at fixed total fluoride has the derivative (ss − 1)/(2·ss) with respect to C, at constant K. -/
theorem derivative_of_maximum_formula_with_respect_to_total_fluoride (K C ss : ℝ) (hK : 0 < K) (hC : 0 < C) (ess : ss = √(1 + 2 * K * C)) :
    deriv (fun C ↦ K * ((√(1 + 2 * K * C) - 1) / (2 * K)) ^ 2) C = (ss - 1) / (2 * ss) := by
  subst ess
  have hder : HasDerivAt (fun C ↦ K * ((√(1 + 2 * K * C) - 1) / (2 * K)) ^ 2) _ C :=
    (((((((hasDerivAt_id' _).const_mul (2 * K)).const_add 1).sqrt (by positivity)).sub_const 1).div_const (2 * K)).fun_pow 2).const_mul K
  rw [hder.deriv]
  grind

end MaximumBifluorideConcentrationInAFluoride
